import Mathlib

/-!
# Triple defects and residual resistivity in off-stoichiometric CoAl

B2 CoAl is modelled with two point defects: cobalt atoms on aluminium sites (antisites) and empty cobalt sites (vacancies). Defect energies are independent of position. A triple defect is one antisite and two vacancies, created with one new pair of sites at fixed atom numbers; its energy E_T is positive.

In the first theorem, y = exp(−E_T/(k_B T)), and 3 + 4y is the partition function, relative to the lowest energy, of a cell with one Co and three Al atoms.

In the second, d is the excess of the majority species' atomic fraction over one half. The defects are those of the lowest-energy state, their scattering adds, and an antisite scatters twice as strongly as a vacancy. In units of the resistivity for one vacancy per lattice site, the cobalt-rich alloy then has resistivity 2d and the aluminium-rich alloy 2d/(1 + 2d).
-/

open Real

namespace TripleDefectsAndResidualResistivityIn

/-- For the cell with one Co and three Al atoms, y times the y-derivative of the logarithm of the partition function, which is the mean number of triple defects, equals 4y/(3 + 4y). -/
theorem mean_triple_defects_al_rich_cell (y : ℝ) (hy : 0 < y) :
    y * deriv (fun y ↦ log (3 + 4 * y)) y = 4 * y / (3 + 4 * y) := by
  have hder : HasDerivAt (fun y ↦ log (3 + 4 * y)) _ y :=
    (((hasDerivAt_id' _).const_mul 4).const_add 3).log (by positivity)
  rw [hder.deriv]
  ring

/-- At the same d > 0, the cobalt-rich resistivity minus the aluminium-rich one equals 4d²/(1 + 2d), in units of the resistivity for one vacancy per lattice site. -/
theorem co_rich_minus_al_rich_resistivity (d : ℝ) (hd : 0 < d) :
    2 * d - 2 * d / (1 + 2 * d) = 2 * 2 * d ^ 2 / (1 + 2 * d) := by
  field_simp
  ring

end TripleDefectsAndResidualResistivityIn
